import Mathlib

/-!
# Steady heating and cooling time of a film on a heat sink

A film of thickness L is heated at the uniform power density g. It has thermal conductivity k and heat capacity per volume Cs, both constant. Heat flows only across the thickness, the top is insulated and the base is held at fixed temperature. The steady rise of the top surface is then g L²/(2k). With the heating off, the amplitude of the slowest mode falls by the factor e in the decay time 4L²/(π² k/Cs).

In the second situation, a uniform heat flux q enters a half-space of conductivity ks through a disc of radius a. The surface outside the disc is insulated, and the half-space is cold far away. The steady temperature rise on the disc's axis at depth s is (q/ks)(√(a² + s²) − s).
-/

open Real

namespace SteadyHeatingAndCoolingTimeOf

/-- The steady rise of the film's top surface equals π²/8 times the product of the loss-free heating rate g/Cs and the decay time of the slowest mode. -/
theorem steady_top_rise_eq_pi_sq_div_eight_mul_heating_rate_mul_decay_time (L g k Cs : ℝ) (hL : 0 < L) (hg : 0 < g) (hk : 0 < k) (hCs : 0 < Cs) :
    g * L ^ 2 / (2 * k) = π ^ 2 / 8 * (g / Cs) * (4 * L ^ 2 / (π ^ 2 * (k / Cs))) := by
  field_simp
  ring

/-- At depth s > 0 on the disc's axis, the derivative of the steady temperature rise with respect to depth is (q/ks)(s/√(a² + s²) − 1). -/
theorem axial_temperature_gradient_below_disc (q a s ks : ℝ) (hq : 0 < q) (ha : 0 < a) (hs : 0 < s) (hks : 0 < ks) :
    deriv (fun s ↦ q / ks * (√(a ^ 2 + s ^ 2) - s)) s = q / ks * (s / √(a ^ 2 + s ^ 2) - 1) := by
  have hder : HasDerivAt (fun s ↦ q / ks * (√(a ^ 2 + s ^ 2) - s)) _ s :=
    (((((hasDerivAt_id' _).fun_pow 2).const_add (a ^ 2)).sqrt (by positivity)).fun_sub (hasDerivAt_id' _)).const_mul (q / ks)
  rw [hder.deriv]
  ring

/-- At the disc centre, −ks times the derivative of the axial temperature rise with respect to depth equals the imposed heat flux q. -/
theorem conductive_flux_at_disc_centre_eq_imposed_flux (q a ks : ℝ) (hq : 0 < q) (ha : 0 < a) (hks : 0 < ks) :
    (-ks) * deriv (fun s ↦ q / ks * (√(a ^ 2 + s ^ 2) - s)) 0 = q := by
  have hder : HasDerivAt (fun s ↦ q / ks * (√(a ^ 2 + s ^ 2) - s)) _ 0 :=
    (((((hasDerivAt_id' _).fun_pow 2).const_add (a ^ 2)).sqrt (by positivity)).fun_sub (hasDerivAt_id' _)).const_mul (q / ks)
  rw [hder.deriv]
  field_simp
  ring

end SteadyHeatingAndCoolingTimeOf
